import Mathlib

/-!
# Clamped circular blister under a coating: deflection, bending energy and cracking

A coating on a flat, rigid substrate is detached over a circle of radius a. The pressure in the gap exceeds the outside pressure by a uniform amount p. The coating is treated as an isotropic, linearly elastic thin plate with small deflection, clamped at the edge of the circle, without in-plane stress before loading and with mid-plane stretching neglected. It cracks when the largest tensile stress reaches the strength sf.

The distance from the centre is r, and v is the volume of the blister, the space between substrate and deflected coating. The coating has thickness h, Young's modulus Y and Poisson ratio nu. Its bending stiffness is D, written Dh where it is given explicitly as Y·h³/(12(1 − nu²)). The energy release rate is the energy released per unit of newly detached area.
-/

open Real

namespace ClampedCircularBlisterUnderACoating

/-- The deflection p(a² − r²)²/(64D) of the coating has zero slope with respect to r at the edge r = a. -/
theorem deflection_slope_zero_at_clamped_edge (a p D : ℝ) (ha : 0 < a) (hp : 0 < p) (hD : 0 < D) :
    deriv (fun r ↦ p * (a ^ 2 - r ^ 2) ^ 2 / (64 * D)) a = 0 := by
  have hder : HasDerivAt (fun r ↦ p * (a ^ 2 - r ^ 2) ^ 2 / (64 * D)) _ a :=
    (((((hasDerivAt_id' _).fun_pow 2).const_sub (a ^ 2)).fun_pow 2).const_mul p).div_const (64 * D)
  rw [hder.deriv]
  ring

/-- At fixed blister radius, the derivative of the bending energy 96Dv²/(πa⁶) with respect to the blister volume v is 192Dv/(πa⁶). -/
theorem deriv_bending_energy_wrt_volume (a D v : ℝ) (ha : 0 < a) (hD : 0 < D) (hv : 0 < v) :
    deriv (fun v ↦ 96 * D * v ^ 2 / (π * a ^ 6)) v = 192 * D * v / (π * a ^ 6) := by
  have hder : HasDerivAt (fun v ↦ 96 * D * v ^ 2 / (π * a ^ 6)) _ v :=
    (((hasDerivAt_id' _).fun_pow 2).const_mul (96 * D)).div_const (π * a ^ 6)
  rw [hder.deriv]
  ring

/-- At the cracking pressure p = 4·sf·h²/(3a²), the energy release rate p²a⁴/(128·Dh) equals (1 − nu²)·sf²·h/(6Y). -/
theorem energy_release_rate_at_cracking_pressure (a Y h sf nu Dh : ℝ) (ha : 0 < a) (hY : 0 < Y) (hh : 0 < h) (hsf : 0 < sf) (hnu : 0 < nu)
    (hne : 12 * (1 - nu ^ 2) ≠ 0) (hne1 : 128 * Dh ≠ 0)
    (eDh : Dh = Y * h ^ 3 / (12 * (1 - nu ^ 2))) :
    (4 * sf * h ^ 2 / (3 * a ^ 2)) ^ 2 * a ^ 4 / (128 * Dh) = (1 - nu ^ 2) * sf ^ 2 * h / (6 * Y) := by
  subst eDh
  field_simp
  ring

end ClampedCircularBlisterUnderACoating
